import Mathlib

/-!
# Surface potential and a decaying mode in a gated thin film

A thin semiconductor film with uniform fixed charge and no mobile charge lies on a gate oxide, between source and drain. With a potential quadratic in depth and Poisson's equation imposed at the oxide interface, the potential at that interface, for both ends held at zero, is pl·(1 − cosh((x − ell/2)/lam)/cosh(ell/(2·lam))). Here x is the distance from the source, ell the channel length, pl the long-channel value of this potential, and lam the natural length √(εₛ·tt·tₒₓ/εₒₓ), with tt the film thickness, tₒₓ the oxide thickness and εₛ, εₒₓ the permittivities of film and oxide.

Without the quadratic form, the deviation from the long-channel state obeys Laplace's equation. A decaying solution is cos(k·(tt − y))·exp(−k·x), where y is the depth from the oxide interface and 1/k the decay length along the channel.
-/

open Real

namespace SurfacePotentialAndADecayingMode

/-- The surface potential profile is zero at the source end of the channel, x = 0. -/
theorem surface_potential_zero_at_source (lam ell pl : ℝ) (hlam : 0 < lam) (hell : 0 < ell) :
    pl * (1 - cosh ((0 - ell / 2) / lam) / cosh (ell / (2 * lam))) = 0 := by
  simp only [Real.sinh_eq, Real.cosh_eq, Real.tanh_eq_sinh_div_cosh]
  field_simp
  ring

/-- The surface potential profile is zero at the drain end of the channel, x = ell. -/
theorem surface_potential_zero_at_drain (lam ell pl : ℝ) (hlam : 0 < lam) (hell : 0 < ell) :
    pl * (1 - cosh ((ell - ell / 2) / lam) / cosh (ell / (2 * lam))) = 0 := by
  field_simp
  ring

/-- At mid-channel, the surface potential profile minus the long-channel value pl equals −pl/cosh(ell/(2·lam)). -/
theorem mid_channel_deviation_from_long_channel_potential (lam ell pl : ℝ) (hlam : 0 < lam) (hell : 0 < ell) :
    pl * (1 - cosh ((ell / 2 - ell / 2) / lam) / cosh (ell / (2 * lam))) - pl = (-pl) / cosh (ell / (2 * lam)) := by
  simp
  ring

/-- The derivative of the decaying solution with respect to the depth y is zero at the back surface of the film, y = tt. -/
theorem decaying_mode_zero_normal_derivative_at_back (x tt k : ℝ) (hx : 0 < x) (htt : 0 < tt) (hk : 0 < k) :
    deriv (fun y ↦ cos (k * (tt - y)) * exp ((-k) * x)) tt = 0 := by
  have hder : HasDerivAt (fun y ↦ cos (k * (tt - y)) * exp ((-k) * x)) _ tt :=
    (((hasDerivAt_id' _).const_sub tt).const_mul k).cos.mul_const (exp ((-k) * x))
  rw [hder.deriv]
  norm_num

end SurfacePotentialAndADecayingMode
